import Mathlib

/-!
# Effective potential and level slope of a rotating diatomic molecule with a model bond

Two point atoms with reduced mass μ and separation r obey the nonrelativistic Schrödinger equation with the assumed potential V(r) = V₀(1 − rₑ/r)², where V₀ is the well depth and rₑ the bond length. Energies are measured in units of B = ħ²/(2μrₑ²).

The symbols are rho = r/rₑ, gs = V₀/B, and lam = J(J + 1) for rotational quantum number J; lam is treated as continuous and positive. The effective radial potential is the bond potential gs(1 − 1/rho)² plus the centrifugal term lam/rho².

The symbol ss stands for s = √(gs + lam + 1/4) − 1/2, the positive root of s(s + 1) = gs + lam. The lowest level for given J has energy gs − gs²/(s + 1)² and radial function u ∝ rho^(s+1) exp(−gs·rho/(s + 1)). Wsup = (ss + 1)/rho − gs/(ss + 1) is the logarithmic derivative of u with respect to rho.
-/

open Real

namespace EffectivePotentialAndLevelSlopeOf

/-- For positive rho, gs and lam, the bond potential plus the centrifugal term equals gs − 2gs/rho + (gs + lam)/rho². -/
theorem effective_potential_in_inverse_powers (rho gs lam : ℝ) (hrho : 0 < rho) (hgs : 0 < gs) (hlam : 0 < lam) :
    gs * (1 - 1 / rho) ^ 2 + lam / rho ^ 2 = gs - 2 * gs / rho + (gs + lam) / rho ^ 2 := by
  ring

/-- For positive gs and lam, the effective potential at the separation rho = 1 + lam/gs has the value lam/(1 + lam/gs), in units of B. -/
theorem effective_potential_at_stretched_bond_length (gs lam : ℝ) (hgs : 0 < gs) (hlam : 0 < lam) :
    gs * (1 - 1 / (1 + lam / gs)) ^ 2 + lam / (1 + lam / gs) ^ 2 = lam / (1 + lam / gs) := by
  field_simp
  ring

/-- For positive rho, ss and gs, the derivative of Wsup with respect to rho plus the square of Wsup equals ss(ss + 1)/rho² − 2gs/rho + gs²/(ss + 1)². -/
theorem riccati_identity_for_logarithmic_derivative (rho ss gs Wsup : ℝ) (hrho : 0 < rho) (hss : 0 < ss) (hgs : 0 < gs)
    (eWsup : Wsup = (ss + 1) / rho - gs / (ss + 1)) :
    deriv (fun rho ↦ (ss + 1) / rho - gs / (ss + 1)) rho + Wsup ^ 2 = ss * (ss + 1) / rho ^ 2 - 2 * gs / rho + gs ^ 2 / (ss + 1) ^ 2 := by
  subst eWsup
  have hder : HasDerivAt (fun rho ↦ (ss + 1) / rho - gs / (ss + 1)) _ rho :=
    ((hasDerivAt_const _ (ss + 1)).fun_div (hasDerivAt_id' _) (by positivity)).sub_const (gs / (ss + 1))
  rw [hder.deriv]
  field_simp
  ring

/-- For positive gs and lam, and with s = √(gs + lam + 1/4) − 1/2, the lowest-level energy expression gs − gs²/(s + 1)² has derivative gs²/((s + 1)³(s + 1/2)) with respect to lam at fixed gs. -/
theorem derivative_of_lowest_level_energy_in_lam (gs lam : ℝ) (hgs : 0 < gs) (hlam : 0 < lam)
    (hne : (√(gs + lam + 1 / 4) - 1 / 2 + 1) ^ 3 * (√(gs + lam + 1 / 4) - 1 / 2 + 1 / 2) ≠ 0) :
    deriv (fun lam ↦ gs - gs ^ 2 / (√(gs + lam + 1 / 4) + 1 / 2) ^ 2) lam = gs ^ 2 / ((√(gs + lam + 1 / 4) - 1 / 2 + 1) ^ 3 * (√(gs + lam + 1 / 4) - 1 / 2 + 1 / 2)) := by
  have hder : HasDerivAt (fun lam ↦ gs - gs ^ 2 / (√(gs + lam + 1 / 4) + 1 / 2) ^ 2) _ lam :=
    ((hasDerivAt_const _ (gs ^ 2)).fun_div ((((((hasDerivAt_id' _).const_add gs).add_const (1 / 4)).sqrt (by positivity)).add_const (1 / 2)).fun_pow 2) (by positivity)).const_sub gs
  rw [hder.deriv]
  grind

end EffectivePotentialAndLevelSlopeOf
